import Mathlib

/-!
# Hydrogen release from traps in a metal film: rate constant and trap density

A metal film holds hydrogen trapped at the interfaces of carbide particles and releases it on heating. The release is taken as first order, with an Arrhenius rate constant. The particles are taken as spheres of equal radius, with a uniform number of trap sites per unit interface area.

In deriv_arrhenius_rate_constant, y is the absolute temperature T, v is the prefactor ν of the rate constant, and b is E/k_B, the activation energy per hydrogen atom divided by the Boltzmann constant. The rate constant is v·exp(−b/y).

In trap_density_of_spherical_particles, v is the volume fraction of the particles, u is their radius, and b is the number of trap sites per unit interface area.
-/

open Real

namespace HydrogenReleaseFromTrapsInA

/-- The derivative of the Arrhenius rate constant with respect to temperature equals the rate constant times E/(k_B T²). -/
theorem deriv_arrhenius_rate_constant (y b v : ℝ) (hy : 0 < y) (hb : 0 < b) (hv : 0 < v) :
    deriv (fun y ↦ v * exp ((-b) / y)) y = v * exp ((-b) / y) * b / y ^ 2 := by
  have hder : HasDerivAt (fun y ↦ v * exp ((-b) / y)) _ y :=
    ((hasDerivAt_const _ (-b)).fun_div (hasDerivAt_id' _) (by positivity)).exp.const_mul v
  rw [hder.deriv]
  ring

/-- The number of particles per volume times the number of trap sites on each particle's surface equals three times the volume fraction times the trap density per area, divided by the particle radius. -/
theorem trap_density_of_spherical_particles (b v u : ℝ) (hb : 0 < b) (hv : 0 < v) (hu : 0 < u) :
    v / (4 * π * u ^ 3 / 3) * 4 * π * u ^ 2 * b = 3 * v * b / u := by
  field_simp

end HydrogenReleaseFromTrapsInA
